import Mathlib

/-!
# Steepest descent along the symmetry line of a model surface for cyclopentadiene dimerization

Two cyclopentadiene molecules approach in the endo orientation. An assumed two-dimensional model describes the descent after the first saddle point, with a progress coordinate x and a coordinate y that is odd under exchange of the molecules. The potential energy is V(x, y) = −es·(3(x/ls)² − 2(x/ls)³) + (G0 − G1·x)·y²/2 + C·y⁴/4. On the symmetry line y = 0, the first saddle lies at x = 0 and the second at x = ls, lower in energy by es. G0 − G1·x is the curvature across this line, and C/4 is the coefficient of y⁴.

The steepest-descent path follows the negative gradient of V, with path parameter t (not time). On the symmetry line, us is the value of x/ls at t = 0, between 0 and 1, ut is its value at t, and rr = 6·es/ls².
-/

open Real

namespace SteepestDescentAlongTheSymmetryLine

/-- On the line y = 0, the derivative of the potential energy with respect to x is −6·(es/ls)·(x/ls)·(1 − x/ls). -/
theorem potential_slope_along_symmetry_line (x ls es G0 G1 C : ℝ) (hx : 0 < x) (hls : 0 < ls) (hes : 0 < es) (hG0 : 0 < G0)
    (hG1 : 0 < G1) (hC : 0 < C) :
    deriv (fun x ↦ (-es) * (3 * (x / ls) ^ 2 - 2 * (x / ls) ^ 3) + (G0 - G1 * x) * 0 ^ 2 / 2 + C * 0 ^ 4 / 4) x = (-6) * es / ls * (x / ls) * (1 - x / ls) := by
  have hder : HasDerivAt (fun x ↦ (-es) * (3 * (x / ls) ^ 2 - 2 * (x / ls) ^ 3) + (G0 - G1 * x) * 0 ^ 2 / 2 + C * 0 ^ 4 / 4) _ x :=
    (((((((hasDerivAt_id' _).div_const ls).fun_pow 2).const_mul 3).fun_sub ((((hasDerivAt_id' _).div_const ls).fun_pow 3).const_mul 2)).const_mul (-es)).fun_add (((((hasDerivAt_id' _).const_mul G1).const_sub G0).mul_const (0 ^ 2)).div_const 2)).add_const (C * 0 ^ 4 / 4)
  rw [hder.deriv]
  ring

/-- The scaled position ut = us·exp(rr·t)/(1 − us + us·exp(rr·t)) satisfies the steepest-descent equation on the symmetry line: its derivative with respect to t is rr·ut·(1 − ut). -/
theorem logistic_path_satisfies_descent_equation (t rr us ut : ℝ) (ht : 0 < t) (hrr : 0 < rr) (hus : 0 < us)
    (hne : 1 - us + us * exp (rr * t) ≠ 0)
    (eut : ut = us * exp (rr * t) / (1 - us + us * exp (rr * t))) :
    deriv (fun t ↦ us * exp (rr * t) / (1 - us + us * exp (rr * t))) t = rr * ut * (1 - ut) := by
  subst eut
  have hder : HasDerivAt (fun t ↦ us * exp (rr * t) / (1 - us + us * exp (rr * t))) _ t :=
    (((hasDerivAt_id' _).const_mul rr).exp.const_mul us).fun_div ((((hasDerivAt_id' _).const_mul rr).exp.const_mul us).const_add (1 - us)) hne
  rw [hder.deriv]
  field_simp

end SteepestDescentAlongTheSymmetryLine
